import Mathlib

/-!
# Wall loss and steady density of F atoms in an etching chamber

F atoms are produced in a chamber at the rate G per unit volume and time, and are lost to the pump and at the wall. The pumping rate per atom is kp. The symbols s and r are two values of the probability that an atom striking the wall is lost there. The corresponding wall loss rates per atom are taken as kws = k0·s/(1 − s/2) and kwr = k0·r/(1 − r/2). Here k0 = (v/4)(A/V), with v the mean thermal speed, A the wall area and V the chamber volume. At loss probability s, the steady density is G/(kp + kws), the mean life of a new atom is 1/(kp + kws), and the mean remaining life of an atom just reflected from the wall is [1/(kp + kws)]/(1 − s/2). At r, atoms strike the wall (kwr/r)·G/(kp + kwr) times per unit volume and time.
-/

open Real

namespace WallLossAndSteadyDensityOf

/-- The steady F density at loss probability s minus that at r equals r − s, times the rate of wall strikes per unit volume at r, times the mean remaining life of a reflected atom at s. -/
theorem density_difference_eq_strike_rate_mul_reflected_life (k0 kp G s r kwr kws : ℝ) (hk0 : 0 < k0) (hkp : 0 < kp) (hG : 0 < G) (hs : 0 < s)
    (hr : 0 < r) (hne : 1 - r / 2 ≠ 0) (hne1 : 1 - s / 2 ≠ 0) (hne2 : kp + kws ≠ 0)
    (hne3 : kp + kwr ≠ 0) (ekwr : kwr = k0 * r / (1 - r / 2))
    (ekws : kws = k0 * s / (1 - s / 2)) :
    G / (kp + kws) - G / (kp + kwr) = (r - s) * (kwr / r) * (G / (kp + kwr)) * (1 / (kp + kws)) / (1 - s / 2) := by
  subst ekws ekwr
  grind

/-- The wall loss rate minus (1 − s/2) times the total loss rate equals (1 − s/2) times the difference between k0·s²/[2(1 − s/2)²] and the pumping rate. -/
theorem wall_loss_sub_scaled_total_loss_eq (k0 kp s kws : ℝ) (hk0 : 0 < k0) (hkp : 0 < kp) (hs : 0 < s) (hne : 1 - s / 2 ≠ 0)
    (hne1 : 2 * (1 - s / 2) ^ 2 ≠ 0) (ekws : kws = k0 * s / (1 - s / 2)) :
    kws - (1 - s / 2) * (kws + kp) = (1 - s / 2) * (k0 * s ^ 2 / (2 * (1 - s / 2) ^ 2) - kp) := by
  subst ekws
  grind

end WallLossAndSteadyDensityOf
